import Mathlib

/-!
# Moiré fringes from misaligned wafers

Two wafers are bonded face to face and carry two alignment marks, each made of two overlaid line gratings with lines perpendicular to the x axis. In mark 1 the upper grating has period a and the lower one period b; in mark 2 the periods are exchanged. Both periods are positive and they differ. Both wafers are displaced along x by s, and the upper wafer by a further d; both are counted positive towards +x. The position along x in the wafer plane is x. A grating of period p in its nominal position has the intensity transmittance ½[1 + cos(2πx/p)], and the argument of the cosine is called its phase. A low-resolution imaging system records moiré fringes that vary as the cosine of the phase difference between the two gratings of a mark.
-/

open Real

namespace MoirFringesFromMisalignedWafers

/-- In mark 1, the phase of the upper grating minus that of the lower grating equals 2π(b − a)/(a·b) times the difference between x and the shifted origin s + d·b/(b − a). -/
theorem mark_one_phase_difference_eq (x d s a b : ℝ) (ha : 0 < a) (hb : 0 < b) (hne : b - a ≠ 0) :
    2 * π * (x - s - d) / a - 2 * π * (x - s) / b = 2 * π * (b - a) / (a * b) * (x - s - d * b / (b - a)) := by
  field_simp
  ring

/-- The fringe displacement relative to the lower wafer is d·b/(b − a) for mark 1 and d·a/(a − b) for mark 2. The first minus the second equals d·(a + b)/(b − a). -/
theorem fringe_displacement_difference_of_two_marks (d a b : ℝ) (ha : 0 < a) (hb : 0 < b) (hne : b - a ≠ 0) (hne1 : a - b ≠ 0) :
    d * b / (b - a) - d * a / (a - b) = d * (a + b) / (b - a) := by
  field_simp
  ring

end MoirFringesFromMisalignedWafers
